import Mathlib

/-!
# Reflection coefficient of a conducting film below a current loop: thin sheet and first thickness correction

A circular loop carrying current at angular frequency ω lies above a laterally infinite film, −d < z < 0, of thickness d, uniform resistivity ρ and sheet resistance Rs = ρ/d. The permeability is μ₀ everywhere, and displacement current is dropped. A vector-potential mode of radial wavenumber k has profile g(z), proportional to exp(kz) behind the film and equal to exp(kz) + Γ·exp(−kz) between film and loop, where Γ is the reflection coefficient. Inside the film g″ = q²g, with q² = k² + 2b/d, where b stands for iωμ₀/(2Rs). Yf is g′(0)/g(0). G0 = −b/(k + b) is Γ at zero thickness, and G1 is the correction of first order in d at fixed Rs; both expressions enter as hypotheses. Physically b and q are complex; the theorems treat them as positive real numbers.
-/

open Real

namespace ReflectionCoefficientOfAConductingFilm

/-- The coefficient G0 = −b/(k + b) satisfies the thin-sheet condition: the jump −2k·G0 of g′ across the sheet equals 2b times the value 1 + G0 of g at the sheet. -/
theorem thin_sheet_coefficient_satisfies_jump_condition (k b G0 : ℝ) (hk : 0 < k) (hb : 0 < b) (eG0 : G0 = (-b) / (k + b)) :
    (-2) * k * G0 = 2 * b * (1 + G0) := by
  subst eG0
  field_simp
  ring

/-- The profile g(z) = cosh(q(z + d)) + (k/q)·sinh(q(z + d)) satisfies g′ = k·g at the far face z = −d, the condition for joining exp(kz) behind the film. -/
theorem film_profile_matches_decaying_field_at_far_face (k d q : ℝ) (hk : 0 < k) (hd : 0 < d) (hq : 0 < q) :
    deriv (fun z ↦ cosh (q * (z + d)) + k / q * sinh (q * (z + d))) (-d) = k * (cosh (q * ((-d) + d)) + k / q * sinh (q * ((-d) + d))) := by
  have hder : HasDerivAt (fun z ↦ cosh (q * (z + d)) + k / q * sinh (q * (z + d))) _ (-d) :=
    (((hasDerivAt_id' _).add_const d).const_mul q).cosh.fun_add ((((hasDerivAt_id' _).add_const d).const_mul q).sinh.const_mul (k / q))
  rw [hder.deriv]
  simp only [Real.sinh_eq, Real.cosh_eq, Real.tanh_eq_sinh_div_cosh]
  field_simp
  ring

/-- For the profile g(z) = cosh(q(z + d)) + (k/q)·sinh(q(z + d)) with g(0) ≠ 0, the logarithmic derivative at the near face z = 0 is Yf = q(k + q·tanh(qd))/(q + k·tanh(qd)). -/
theorem logarithmic_derivative_at_near_face (k d q Yf : ℝ) (hk : 0 < k) (hd : 0 < d) (hq : 0 < q)
    (hne : cosh (q * (0 + d)) + k / q * sinh (q * (0 + d)) ≠ 0)
    (eYf : Yf = deriv (fun z ↦ cosh (q * (z + d)) + k / q * sinh (q * (z + d))) 0 / (cosh (q * (0 + d)) + k / q * sinh (q * (0 + d)))) :
    Yf = q * (k + q * tanh (q * d)) / (q + k * tanh (q * d)) := by
  subst eYf
  have hder : HasDerivAt (fun z ↦ cosh (q * (z + d)) + k / q * sinh (q * (z + d))) _ 0 :=
    (((hasDerivAt_id' _).add_const d).const_mul q).cosh.fun_add ((((hasDerivAt_id' _).add_const d).const_mul q).sinh.const_mul (k / q))
  rw [hder.deriv]
  simp only [Real.sinh_eq, Real.cosh_eq, Real.tanh_eq_sinh_div_cosh]
  field_simp
  ring

/-- The approximate reflection coefficient −b/(b + k²d + k(1 + (qd)²/3)), with (qd)² written as k²d² + 2bd, equals the thin-sheet coefficient G0 at d = 0. -/
theorem expanded_coefficient_at_zero_thickness_eq_thin_sheet (k b G0 : ℝ) (hk : 0 < k) (hb : 0 < b)
    (hne : b + k ^ 2 * 0 + k * (1 + (k ^ 2 * 0 ^ 2 + 2 * b * 0) / 3) ≠ 0)
    (eG0 : G0 = (-b) / (k + b)) :
    (-b) / (b + k ^ 2 * 0 + k * (1 + (k ^ 2 * 0 ^ 2 + 2 * b * 0) / 3)) = G0 := by
  subst eG0
  ring

/-- The first-order correction G1 = −kd·(k + 2b/3)/(k + b)·G0 to the reflection coefficient equals d·k·b·(k + 2b/3)/(k + b)². -/
theorem first_thickness_correction_explicit_form (k b d G0 G1 : ℝ) (hk : 0 < k) (hb : 0 < b) (hd : 0 < d) (eG0 : G0 = (-b) / (k + b))
    (eG1 : G1 = (-k) * d * (k + 2 * b / 3) / (k + b) * G0) :
    G1 = d * k * b * (k + 2 * b / 3) / (k + b) ^ 2 := by
  subst eG1 eG0
  field_simp

/-- The first-order correction G1 to the reflection coefficient equals (d/2)·2kb/(k + b) minus (bd/3)·kb/(k + b)². -/
theorem first_thickness_correction_splits_into_two_terms (k b d G0 G1 : ℝ) (hk : 0 < k) (hb : 0 < b) (hd : 0 < d) (eG0 : G0 = (-b) / (k + b))
    (eG1 : G1 = (-k) * d * (k + 2 * b / 3) / (k + b) * G0) :
    G1 = d / 2 * 2 * k * b / (k + b) - b * d / 3 * k * b / (k + b) ^ 2 := by
  subst eG1 eG0
  field_simp
  ring

end ReflectionCoefficientOfAConductingFilm
